import Mathlib

/-!
# Coulomb–Born rotational excitation of a linear molecular ion: prefactors and the Gaunt factor

An electron changes the rotational state of a linear molecular ion, j → j′ = j ± 1 (atomic units). The ion is a rigid rotor acting as a point charge Z, kept to all orders, and a point dipole of moment Dd, kept to first order. Exchange and relativity are neglected.

The electron's initial and final wave numbers are k and p; w = |k² − p²|/2 is the transferred energy (in bremsstrahlung, the photon energy); al is the fine-structure constant; yy = 4kp/(k − p)² is minus the hypergeometric argument in the radial integrals. The Coulomb–Born factor is Lq = 2S/(kp), where S = Σₗ l(Pₗ² + Qₗ²), and Pₗ, Qₗ integrate 1/r² between regular Coulomb functions for l → l − 1 and l − 1 → l. G is the matrix element of r̂/r² between Coulomb waves. The theorems check algebraic steps, taking the starting expressions as given.
-/

open Real

namespace CoulombBornRotationalExcitationOfA

/-- The partial-wave expression (4π)³S/(kp)² for the integral of |G|² over scattering directions, with S = kp·Lq/2, equals 32π³Lq/(kp). -/
theorem angular_integral_prefactor (k p Lq : ℝ) (hk : 0 < k) (hp : 0 < p) (hLq : 0 < Lq) :
    (4 * π) ^ 3 / (k * p) ^ 2 * (k * p * Lq / 2) = 32 * π ^ 3 * Lq / (k * p) := by
  field_simp
  ring

/-- Multiplying the angular integral 32π³Lq/(kp) by (p/k)·Dd²/(12π²) gives (8π/3)(Dd²/k²)·Lq. This is the expression for the rotational cross section without its factor max(j, j′)/(2j + 1). -/
theorem rotational_cross_section_prefactor (k p Dd Lq : ℝ) (hk : 0 < k) (hp : 0 < p) (hDd : 0 < Dd) (hLq : 0 < Lq) :
    p / k * Dd ^ 2 / (12 * π ^ 2) * 32 * π ^ 3 * Lq / (k * p) = 8 * π / 3 * Dd ^ 2 / k ^ 2 * Lq := by
  field_simp
  ring

/-- For unequal positive wave numbers and yy = 4kp/(k − p)², the sum k/p + p/k equals 2 + 4/yy. -/
theorem wave_number_ratio_plus_inverse_eq (k p yy : ℝ) (hk : 0 < k) (hp : 0 < p) (hne : (k - p) ^ 2 ≠ 0) (hne1 : yy ≠ 0)
    (eyy : yy = 4 * k * p / (k - p) ^ 2) :
    k / p + p / k = 2 + 4 / yy := by
  subst eyy
  field_simp
  ring

/-- The expression for the dipole bremsstrahlung cross section per unit photon energy, with the angular integral 32π³Lq/(kp) inserted, equals Kramers' cross section 16π·al³Z²/(3√3·w·k²) times √3·Lq/π. This last factor stands in the place of the free–free Gaunt factor. -/
theorem bremsstrahlung_expression_eq_kramers_times_gaunt_factor (k p Z w Lq al : ℝ) (hk : 0 < k) (hp : 0 < p) (hZ : 0 < Z) (hw : 0 < w) (hLq : 0 < Lq)
    (hal : 0 < al) :
    4 * al ^ 3 * Z ^ 2 / (3 * w) * p / ((2 * π) ^ 3 * k) * 32 * π ^ 3 * Lq / (k * p) = 16 * π * al ^ 3 * Z ^ 2 / (3 * √3 * w * k ^ 2) * (√3 * Lq / π) := by
  field_simp
  ring

end CoulombBornRotationalExcitationOfA
